import Mathlib

/-!
# Edge motion and path radius of an unevenly fed catalyst strip

A rigid catalyst strip of width a sinks into a substrate that dissolves beneath it. Its edges 1 and 2 advance at unequal, steady speeds u1 and u2, and its midpoint follows a circular arc. At time q the strip has tilted by the angle thq = (u1 − u2)/a · q from its initial position along the surface, positive for a bend towards edge 2. Rq is the signed radius of the midpoint's arc, positive for u1 > u2.

In a model of the speed of edge 2, a first-order surface reaction and the reactant supply act in series. The edge would advance at zs if the surface reaction alone limited it, and at z2 if the supply alone did. Its actual speed in this model is e2 = zs·z2/(zs + z2).
-/

open Real

namespace EdgeMotionAndPathRadiusOf

/-- When the midpoint follows its circular arc and the strip tilts at the steady rate (u1 − u2)/a, the velocity of edge 1 has no component along the strip. -/
theorem edge1_velocity_along_strip_eq_zero (a u1 u2 q thq : ℝ) (ha : 0 < a) (hu1 : 0 < u1) (hu2 : 0 < u2) (hq : 0 < q)
    (hne : 2 * (u1 - u2) ≠ 0) (ethq : thq = (u1 - u2) / a * q) :
    deriv (fun q ↦ a * (u1 + u2) / (2 * (u1 - u2)) * (1 - cos ((u1 - u2) / a * q)) - a / 2 * cos ((u1 - u2) / a * q)) q * cos thq - deriv (fun q ↦ a * (u1 + u2) / (2 * (u1 - u2)) * sin ((u1 - u2) / a * q) + a / 2 * sin ((u1 - u2) / a * q)) q * sin thq = 0 := by
  subst ethq
  have hder1 : HasDerivAt (fun q ↦ a * (u1 + u2) / (2 * (u1 - u2)) * (1 - cos ((u1 - u2) / a * q)) - a / 2 * cos ((u1 - u2) / a * q)) _ q :=
    ((((hasDerivAt_id' _).const_mul ((u1 - u2) / a)).cos.const_sub 1).const_mul (a * (u1 + u2) / (2 * (u1 - u2)))).fun_sub (((hasDerivAt_id' _).const_mul ((u1 - u2) / a)).cos.const_mul (a / 2))
  have hder2 : HasDerivAt (fun q ↦ a * (u1 + u2) / (2 * (u1 - u2)) * sin ((u1 - u2) / a * q) + a / 2 * sin ((u1 - u2) / a * q)) _ q :=
    (((hasDerivAt_id' _).const_mul ((u1 - u2) / a)).sin.const_mul (a * (u1 + u2) / (2 * (u1 - u2)))).fun_add (((hasDerivAt_id' _).const_mul ((u1 - u2) / a)).sin.const_mul (a / 2))
  rw [hder1.deriv, hder2.deriv]
  ring

/-- In the same motion, the velocity of edge 2 has no component along the strip. -/
theorem edge2_velocity_along_strip_eq_zero (a u1 u2 q thq : ℝ) (ha : 0 < a) (hu1 : 0 < u1) (hu2 : 0 < u2) (hq : 0 < q)
    (hne : 2 * (u1 - u2) ≠ 0) (ethq : thq = (u1 - u2) / a * q) :
    deriv (fun q ↦ a * (u1 + u2) / (2 * (u1 - u2)) * (1 - cos ((u1 - u2) / a * q)) + a / 2 * cos ((u1 - u2) / a * q)) q * cos thq - deriv (fun q ↦ a * (u1 + u2) / (2 * (u1 - u2)) * sin ((u1 - u2) / a * q) - a / 2 * sin ((u1 - u2) / a * q)) q * sin thq = 0 := by
  subst ethq
  have hder1 : HasDerivAt (fun q ↦ a * (u1 + u2) / (2 * (u1 - u2)) * (1 - cos ((u1 - u2) / a * q)) + a / 2 * cos ((u1 - u2) / a * q)) _ q :=
    ((((hasDerivAt_id' _).const_mul ((u1 - u2) / a)).cos.const_sub 1).const_mul (a * (u1 + u2) / (2 * (u1 - u2)))).fun_add (((hasDerivAt_id' _).const_mul ((u1 - u2) / a)).cos.const_mul (a / 2))
  have hder2 : HasDerivAt (fun q ↦ a * (u1 + u2) / (2 * (u1 - u2)) * sin ((u1 - u2) / a * q) - a / 2 * sin ((u1 - u2) / a * q)) _ q :=
    (((hasDerivAt_id' _).const_mul ((u1 - u2) / a)).sin.const_mul (a * (u1 + u2) / (2 * (u1 - u2)))).fun_sub (((hasDerivAt_id' _).const_mul ((u1 - u2) / a)).sin.const_mul (a / 2))
  rw [hder1.deriv, hder2.deriv]
  ring

/-- The relative sensitivity of the signed radius Rq to the speed u2, at fixed a and u1, is 2·u1·u2/(u1² − u2²). -/
theorem relative_sensitivity_of_radius_to_edge2_speed (a u1 u2 Rq : ℝ) (ha : 0 < a) (hu1 : 0 < u1) (hu2 : 0 < u2) (hne : 2 * (u1 - u2) ≠ 0)
    (hne1 : Rq ≠ 0) (hne2 : u1 ^ 2 - u2 ^ 2 ≠ 0) (eRq : Rq = a * (u1 + u2) / (2 * (u1 - u2))) :
    u2 * deriv (fun u2 ↦ a * (u1 + u2) / (2 * (u1 - u2))) u2 / Rq = 2 * u1 * u2 / (u1 ^ 2 - u2 ^ 2) := by
  subst eRq
  have hder : HasDerivAt (fun u2 ↦ a * (u1 + u2) / (2 * (u1 - u2))) _ u2 :=
    (((hasDerivAt_id' _).const_add u1).const_mul a).fun_div (((hasDerivAt_id' _).const_sub u1).const_mul 2) hne
  rw [hder.deriv]
  grind

/-- The relative sensitivity of the edge speed e2 to the supply-limited speed z2, at fixed zs, is zs/(zs + z2). -/
theorem relative_sensitivity_of_edge2_speed_to_supply (z2 zs e2 : ℝ) (hz2 : 0 < z2) (hzs : 0 < zs) (ee2 : e2 = zs * z2 / (zs + z2)) :
    z2 * deriv (fun z2 ↦ zs * z2 / (zs + z2)) z2 / e2 = zs / (zs + z2) := by
  subst ee2
  have hder : HasDerivAt (fun z2 ↦ zs * z2 / (zs + z2)) _ z2 :=
    ((hasDerivAt_id' _).const_mul zs).fun_div ((hasDerivAt_id' _).const_add zs) (by positivity)
  rw [hder.deriv]
  field_simp
  ring

end EdgeMotionAndPathRadiusOf
